import Mathlib

/-!
# Precision gained by splitting wafer lots between two films

Two passivation films are compared by transistor threshold voltage, using Ls lots of 2·ms wafers each. Either every lot is split evenly between the films, or each film gets half of the lots whole. Readings contain additive, independent lot effects of variance vL and wafer deviations of variance vw; rs = vL/(vL + vw) is the correlation within a lot. The difference of the film means has variance fs with split lots and fw with whole lots. Adding an independent offset of variance vI for each combination of lot and film turns these into fsI and fwI. For whole lots without offsets, fpool is the expectation of the variance estimate 2S²/(Ls·ms), where S² is the sample variance of the wafers, pooled within films. The formulas for these quantities are taken as premises. The precision gain is the whole-lot variance divided by the split-lot variance.
-/

open Real

namespace PrecisionGainedBySplittingWaferLots

/-- The precision gain fw/fs equals (1 + (2·ms − 1)·rs)/(1 − rs), where rs is the correlation within a lot. -/
theorem precision_gain_in_terms_of_correlation (vL vw Ls ms fs fw rs : ℝ) (hvL : 0 < vL) (hvw : 0 < vw) (hLs : 0 < Ls) (hms : 0 < ms)
    (hne : 1 - rs ≠ 0) (efs : fs = 2 * vw / (Ls * ms))
    (efw : fw = 4 * vL / Ls + 2 * vw / (Ls * ms)) (ers : rs = vL / (vL + vw)) :
    fw / fs = (1 + (2 * ms - 1) * rs) / (1 - rs) := by
  subst ers efw efs
  grind

/-- When the lot variance equals vw/(2·ms), the whole-lot variance is twice the split-lot variance. -/
theorem gain_is_two_when_lot_variance_is_wafer_variance_over_lot_size (vw Ls ms : ℝ) (hvw : 0 < vw) (hLs : 0 < Ls) (hms : 0 < ms) :
    (4 * (vw / (2 * ms)) / Ls + 2 * vw / (Ls * ms)) / (2 * vw / (Ls * ms)) = 2 := by
  field_simp
  ring

/-- When the lot variance equals vw/(2·ms), the correlation within a lot is 1/(2·ms + 1). -/
theorem correlation_when_lot_variance_is_wafer_variance_over_lot_size (vw ms : ℝ) (hvw : 0 < vw) (hms : 0 < ms) :
    vw / (2 * ms) / (vw / (2 * ms) + vw) = 1 / (2 * ms + 1) := by
  field_simp
  ring

/-- With lot–film offsets of variance vI, the whole-lot variance exceeds the split-lot variance by (4·vL + 2·vI)/Ls. -/
theorem whole_minus_split_variance_with_lot_film_offsets (vL vw vI Ls ms fsI fwI : ℝ) (hvL : 0 < vL) (hvw : 0 < vw) (hvI : 0 < vI) (hLs : 0 < Ls)
    (hms : 0 < ms) (efsI : fsI = 2 * vI / Ls + 2 * vw / (Ls * ms))
    (efwI : fwI = 4 * (vL + vI) / Ls + 2 * vw / (Ls * ms)) :
    fwI - fsI = (4 * vL + 2 * vI) / Ls := by
  subst efwI efsI
  ring

/-- With lot–film offsets of variance vI, the precision gain fwI/fsI equals (vw + 2·ms·(vL + vI))/(vw + ms·vI). -/
theorem precision_gain_with_lot_film_offsets (vL vw vI Ls ms fsI fwI : ℝ) (hvL : 0 < vL) (hvw : 0 < vw) (hvI : 0 < vI) (hLs : 0 < Ls)
    (hms : 0 < ms) (efsI : fsI = 2 * vI / Ls + 2 * vw / (Ls * ms))
    (efwI : fwI = 4 * (vL + vI) / Ls + 2 * vw / (Ls * ms)) :
    fwI / fsI = (vw + 2 * ms * (vL + vI)) / (vw + ms * vI) := by
  subst efwI efsI
  field_simp
  ring

/-- For whole lots, the expectation fpool of the estimate from pooled wafer scatter equals the true variance fw minus 2·(2·ms − 1)·vL/(Ls·ms − 1). -/
theorem bias_of_pooled_variance_estimate_for_whole_lots (vL vw Ls ms fpool fw : ℝ) (hvL : 0 < vL) (hvw : 0 < vw) (hLs : 0 < Ls) (hms : 0 < ms)
    (hne : Ls * (Ls * ms - 1) ≠ 0) (hne1 : Ls * ms - 1 ≠ 0)
    (efpool : fpool = 2 * vw / (Ls * ms) + 2 * (Ls - 2) * vL / (Ls * (Ls * ms - 1)))
    (efw : fw = 4 * vL / Ls + 2 * vw / (Ls * ms)) :
    fpool = fw - 2 * (2 * ms - 1) * vL / (Ls * ms - 1) := by
  subst efw efpool
  field_simp
  ring

end PrecisionGainedBySplittingWaferLots
